import Mathlib

/-!
# Phonon screening of the exciton binding energy

An exciton's attraction is screened by one undamped, dispersionless longitudinal optical phonon of energy w. Premises: isotropic parabolic bands, zero temperature, phonon exchange only, carriers free while the phonon travels, first order in f = 1 − ε∞/εs (ε∞, εs: high-frequency and static permittivities). E_B is the binding energy with electronic screening alone, and s = √(1 + w/E_B). For an infinitely heavy hole the binding energy changes by −f·w·Fs. Here Fs = ⟨ψ|V|χ⟩, with ψ the 1s state, V the Coulomb attraction's magnitude, χ = (T + E_B + w)⁻¹ψ, and T the kinetic energy operator.

In the first theorem, y = ε∞, z = εs, and i·nu is the imaginary energy transfer. In the last, p = w + E_B, y and z are the pair's kinetic energies at relative wave vectors k and k′, and sg is reduced mass divided by hole mass.
-/

open Real

namespace PhononScreeningOfTheExcitonBinding

/-- The screening factor ε∞/ε at imaginary energy i·nu, written with the squared transverse phonon energy w²ε∞/εs, equals 1 minus the phonon pole term f·w²/(w² + nu²). -/
theorem screening_factor_eq_one_sub_phonon_pole (nu w y z : ℝ) (hw : 0 < w) (hy : 0 < y) (hz : 0 < z) (hne : w ^ 2 + nu ^ 2 ≠ 0) :
    (w ^ 2 * y / z + nu ^ 2) / (w ^ 2 + nu ^ 2) = 1 - (1 - y / z) * w ^ 2 / (w ^ 2 + nu ^ 2) := by
  field_simp
  ring

/-- The radial function u(ρ) = ρ·exp(−ρ)/(s² − 1) − 2(exp(−ρ) − exp(−sρ))/(s² − 1)², proportional to ρχ, vanishes at ρ = 0. Here ρ is the electron–hole separation in units of the exciton Bohr radius. -/
theorem radial_function_vanishes_at_origin (s : ℝ) (hs : 0 < s) (hne : s ^ 2 - 1 ≠ 0) (hne1 : (s ^ 2 - 1) ^ 2 ≠ 0) :
    0 * exp (-0) / (s ^ 2 - 1) - 2 * (exp (-0) - exp ((-s) * 0)) / (s ^ 2 - 1) ^ 2 = 0 := by
  ring

/-- For s² ≠ 1, the expression 2/(s² − 1) − 16/(s² − 1)²·(1/2 − 1/(1 + s)), which results from the radial integral for ⟨ψ|V|χ⟩, equals Fs = 2(s + 3)/(1 + s)³. -/
theorem overlap_expression_eq_closed_form (s Fs : ℝ) (hs : 0 < s) (hne : s ^ 2 - 1 ≠ 0) (hne1 : (s ^ 2 - 1) ^ 2 ≠ 0)
    (eFs : Fs = 2 * (s + 3) / (1 + s) ^ 3) :
    2 / (s ^ 2 - 1) - 16 / (s ^ 2 - 1) ^ 2 * (1 / 2 - 1 / (1 + s)) = Fs := by
  subst eFs
  field_simp
  ring

/-- With Fs = 2(s + 3)/(1 + s)³, the product (s² − 1)·Fs equals 2(1 − 4/(1 + s)²). These are two forms of the change in binding energy, in units of −f·E_B. -/
theorem two_forms_of_binding_energy_shift_agree (s Fs : ℝ) (hs : 0 < s) (eFs : Fs = 2 * (s + 3) / (1 + s) ^ 3) :
    (s ^ 2 - 1) * Fs = 2 * (1 - 4 / (1 + s) ^ 2) := by
  subst eFs
  field_simp
  ring

/-- For finite masses, the mean of the reciprocal energy denominators for the two time orders of phonon exchange equals M/(M² − (1 − 2·sg)²D²), where M = p + (y + z)/2 and D = (y − z)/2. -/
theorem exchange_kernel_closed_form_for_finite_masses (p y z sg : ℝ) (hp : 0 < p) (hy : 0 < y) (hz : 0 < z) (hsg : 0 < sg)
    (hne : p + (1 - sg) * y + sg * z ≠ 0) (hne1 : p + (1 - sg) * z + sg * y ≠ 0)
    (hne2 : (p + (y + z) / 2) ^ 2 - (1 - 2 * sg) ^ 2 * (y - z) ^ 2 / 4 ≠ 0) :
    (1 / (p + (1 - sg) * y + sg * z) + 1 / (p + (1 - sg) * z + sg * y)) / 2 = (p + (y + z) / 2) / ((p + (y + z) / 2) ^ 2 - (1 - 2 * sg) ^ 2 * (y - z) ^ 2 / 4) := by
  grind

end PhononScreeningOfTheExcitonBinding
